import Mathlib

/-!
# Wall taper of a trench etched in cycles

A trench is etched into silicon in repeated cycles of film deposition and etching. Each cycle lowers the floor by p and displaces every wall segment already present horizontally into the silicon by u. The final depth is H, and z is the depth below the original surface. The stepped wall is represented by the straight line through the lower edges of its segments, with horizontal recession u(H − z)/p from the mask edge. A rigid part that copies this plane wall is lifted vertically by y.

In an etch step of duration t, the protective film is removed laterally at the constant rate r. The bare silicon wall then recedes at the constant rate s for the remaining time, which gives the horizontal loss per cycle. The intended angle between wall and vertical is a.
-/

open Real

namespace WallTaperOfATrenchEtched

/-- The derivative of the plane wall's horizontal recession with respect to the depth z is −u/p. -/
theorem deriv_wall_recession_wrt_depth (u p z H : ℝ) (hu : 0 < u) (hp : 0 < p) (hz : 0 < z) (hH : 0 < H) :
    deriv (fun z ↦ u * (H - z) / p) z = (-u) / p := by
  have hder : HasDerivAt (fun z ↦ u * (H - z) / p) _ z :=
    (((hasDerivAt_id' _).const_sub H).const_mul u).div_const p
  rw [hder.deriv]
  ring

/-- When the part is lifted by y, the horizontal gap between its side and the mould wall is u·y/p. -/
theorem horizontal_gap_after_lift (u p z H y : ℝ) (hu : 0 < u) (hp : 0 < p) (hz : 0 < z) (hH : 0 < H) (hy : 0 < y) :
    u * (H - z + y) / p - u * (H - z) / p = u * y / p := by
  ring

/-- With a film of thickness r(t − p·tan a/s), the formula for the horizontal silicon loss per cycle gives p·tan a. -/
theorem wall_loss_for_film_thickness_set_by_angle (p s t r a : ℝ) (hp : 0 < p) (hs : 0 < s) (ht : 0 < t) (hr : 0 < r) (ha : 0 < a) :
    s * (t - r * (t - p * tan a / s) / r) = p * tan a := by
  field_simp
  ring

end WallTaperOfATrenchEtched
